import Mathlib

/-!
# Deposition profile of a uniform Lambertian disc source

A flat disc of radius s emits mass uniformly by the cosine law, J per source area and time. A parallel plane lies at distance h. Particles fly straight, without collisions or obstacles, and stay where they land. Summing over the disc gives the mass received per area and time at distance r from the disc axis:

Γ = (J/2)·[1 − N/√((h² + r² + s²)² − 4r²s²)], with N = h² + r² − s².

This profile is taken as given here. The theorems rewrite the expression under its root and give the slope of the relative flux Γ/J with respect to q = r², the squared distance from the axis. In terms of q, N = q + h² − s². Both theorems take h, s and r (or q) to be positive.
-/

open Real

namespace DepositionProfileOfAUniformLambertian

/-- The expression under the root of the flux profile, (h² + r² + s²)² − 4r²s², equals N² + 4h²s², where N = h² + r² − s². -/
theorem flux_radicand_eq_sum_of_squares (h r s : ℝ) (hh : 0 < h) (hr : 0 < r) (hs : 0 < s) :
    (h ^ 2 + r ^ 2 + s ^ 2) ^ 2 - 4 * r ^ 2 * s ^ 2 = (h ^ 2 + r ^ 2 - s ^ 2) ^ 2 + 4 * h ^ 2 * s ^ 2 := by
  ring

/-- The relative flux Γ/J = (1 − N/√(N² + 4h²s²))/2, with N = q + h² − s², has the derivative −2h²s²/(√(N² + 4h²s²))³ with respect to the squared distance q from the axis. -/
theorem relative_flux_deriv_wrt_squared_radius (h s q : ℝ) (hh : 0 < h) (hs : 0 < s) (hq : 0 < q)
    (hne : √((q + h ^ 2 - s ^ 2) ^ 2 + 4 * h ^ 2 * s ^ 2) ≠ 0)
    (hne1 : (√((q + h ^ 2 - s ^ 2) ^ 2 + 4 * h ^ 2 * s ^ 2)) ^ 3 ≠ 0) :
    deriv (fun q ↦ (1 - (q + h ^ 2 - s ^ 2) / √((q + h ^ 2 - s ^ 2) ^ 2 + 4 * h ^ 2 * s ^ 2)) / 2) q = (-2) * h ^ 2 * s ^ 2 / (√((q + h ^ 2 - s ^ 2) ^ 2 + 4 * h ^ 2 * s ^ 2)) ^ 3 := by
  have hder : HasDerivAt (fun q ↦ (1 - (q + h ^ 2 - s ^ 2) / √((q + h ^ 2 - s ^ 2) ^ 2 + 4 * h ^ 2 * s ^ 2)) / 2) _ q :=
    (((((hasDerivAt_id' _).add_const (h ^ 2)).sub_const (s ^ 2)).fun_div ((((((hasDerivAt_id' _).add_const (h ^ 2)).sub_const (s ^ 2)).fun_pow 2).add_const (4 * h ^ 2 * s ^ 2)).sqrt (by positivity)) hne).const_sub 1).div_const 2
  rw [hder.deriv]
  field_simp
  rw [Real.sq_sqrt (by positivity)]
  ring

end DepositionProfileOfAUniformLambertian
